import Mathlib

/-!
# Sensitivity of a field-activated failure rate in a SiC drift layer

The drift layer of a SiC MOSFET is modelled as a one-sided abrupt junction with uniform doping nn and permittivity ee, blocking a voltage v with zero built-in voltage; qq is the elementary charge. Without punch-through, the field falls linearly from its peak Eₘ = √(2·qq·nn·v/ee) to zero over the depletion width W = 2v/Eₘ. Under a fixed cosmic-ray flux, a depleted slice dx at field E is assumed to contribute k·exp(−bb/E)·dx to the failure rate λ, with constant prefactor k and activation field bb. To leading order for Eₘ ≪ bb, ln(λ/k) = ln(2v/bb) − bb/Eₘ, which is taken as given.

Thinning the layer to s·W (0 < s < 1) at fixed voltage and doping makes the field punch through to a substrate that drops no voltage. In units of Eₘ, the junction field is then (1 + s²)/(2s) and the substrate field (1 − s²)/(2s).
-/

open Real

namespace SensitivityOfAFieldActivatedFailure

/-- At fixed doping, the voltage exponent ∂ln λ/∂ln v of the leading-order failure rate is 1 + bb/(2Eₘ). -/
theorem leading_order_voltage_exponent (v nn bb ee qq : ℝ) (hv : 0 < v) (hnn : 0 < nn) (hbb : 0 < bb) (hee : 0 < ee)
    (hqq : 0 < qq) :
    v * deriv (fun v ↦ log (2 * v / bb) - bb / √(2 * qq * nn * v / ee)) v = 1 + bb / (2 * √(2 * qq * nn * v / ee)) := by
  have hder : HasDerivAt (fun v ↦ log (2 * v / bb) - bb / √(2 * qq * nn * v / ee)) _ v :=
    ((((hasDerivAt_id' _).const_mul 2).div_const bb).log (by positivity)).fun_sub ((hasDerivAt_const _ bb).fun_div ((((hasDerivAt_id' _).const_mul (2 * qq * nn)).div_const ee).sqrt (by positivity)) (by positivity))
  rw [hder.deriv]
  grind

/-- At fixed voltage, the doping exponent ∂ln λ/∂ln nn of the leading-order failure rate is bb/(2Eₘ). -/
theorem leading_order_doping_exponent (v nn bb ee qq : ℝ) (hv : 0 < v) (hnn : 0 < nn) (hbb : 0 < bb) (hee : 0 < ee)
    (hqq : 0 < qq) :
    nn * deriv (fun nn ↦ log (2 * v / bb) - bb / √(2 * qq * nn * v / ee)) nn = bb / (2 * √(2 * qq * nn * v / ee)) := by
  have hder : HasDerivAt (fun nn ↦ log (2 * v / bb) - bb / √(2 * qq * nn * v / ee)) _ nn :=
    ((hasDerivAt_const _ bb).fun_div (((((hasDerivAt_id' _).const_mul (2 * qq)).mul_const v).div_const ee).sqrt (by positivity)) (by positivity)).const_sub (log (2 * v / bb))
  rw [hder.deriv]
  grind

/-- At fixed voltage and doping, the activation-field exponent ∂ln λ/∂ln bb of the leading-order failure rate is −(1 + bb/Eₘ). -/
theorem leading_order_activation_field_exponent (v nn bb ee qq : ℝ) (hv : 0 < v) (hnn : 0 < nn) (hbb : 0 < bb) (hee : 0 < ee)
    (hqq : 0 < qq) :
    bb * deriv (fun bb ↦ log (2 * v / bb) - bb / √(2 * qq * nn * v / ee)) bb = -(1 + bb / √(2 * qq * nn * v / ee)) := by
  have hder : HasDerivAt (fun bb ↦ log (2 * v / bb) - bb / √(2 * qq * nn * v / ee)) _ bb :=
    (((hasDerivAt_const _ (2 * v)).fun_div (hasDerivAt_id' _) (by positivity)).log (by positivity)).fun_sub ((hasDerivAt_id' _).div_const (√(2 * qq * nn * v / ee)))
  rw [hder.deriv]
  field_simp
  ring

/-- In units of Eₘ, the expressions for the junction and substrate fields of the thinned layer differ by s, the field drop that Poisson's equation requires. -/
theorem punch_through_field_difference (s : ℝ) (hs : 0 < s) :
    (1 + s ^ 2) / (2 * s) - (1 - s ^ 2) / (2 * s) = s := by
  field_simp
  ring

/-- In units of Eₘ, the expressions for the junction and substrate fields of the thinned layer add up to 1/s, the sum that the fixed voltage requires. -/
theorem punch_through_field_sum (s : ℝ) (hs : 0 < s) :
    (1 + s ^ 2) / (2 * s) + (1 - s ^ 2) / (2 * s) = 1 / s := by
  ring

end SensitivityOfAFieldActivatedFailure
